import Mathlib

/-!
# Hydrogen vibrating in a cubic cage: quartic anharmonicity and coupling between axes

A hydrogen atom vibrates in a fixed cubic cage with potential U(x)+U(y)+U(z)+μW, where U(x) = x²/2+λx⁴ and W = x²y²+y²z²+z²x². Mass, harmonic frequency and ħ equal 1. The variable l is λ > 0.

For μ = 0 the axes separate. In harmonic level n (λ = 0), sn = n+1/2 is both the one-dimensional energy E and ⟨x²⟩, an is ⟨x⁴⟩, and m6 is ⟨x⁶⟩. Taken as given are the hypervirial relations between moments and, from these and the Hellmann–Feynman theorem, the expansions ⟨x²⟩ = sn−2·an·λ+O(λ²) and Eₙ = sn+an·λ−(34n³+51n²+59n+21)λ²/8+O(λ³). X0 and X1 are ⟨x²⟩ in levels 0 and 1, to first order in λ.

The states 000, 100 and 110, labelled by their quantum numbers along the axes, have total energies ε. Their first-order shifts are μ⟨W⟩, with ⟨W⟩ taken as 3X0², 2·X0·X1+X0² and X1²+2·X0·X1, respectively.
-/

open Real

namespace HydrogenVibratingInACubicCage

/-- The value (6·sn² + 3/2)/4 that the harmonic hypervirial relation 6E⟨x²⟩ = 4⟨x⁴⟩ − 3/2 gives for ⟨x⁴⟩ equals an = (3/4)(2n² + 2n + 1). -/
theorem harmonic_fourth_moment_from_recursion (n an sn : ℝ) (ean : an = 3 * (2 * n ^ 2 + 2 * n + 1) / 4) (esn : sn = n + 1 / 2) :
    (6 * sn ^ 2 + 3 / 2) / 4 = an := by
  subst esn ean
  ring

/-- The value (10·sn·an + 15·sn)/6 that the harmonic hypervirial relation 10E⟨x⁴⟩ = 6⟨x⁶⟩ − 15⟨x²⟩ gives for ⟨x⁶⟩ equals m6 = 5·sn³/2 + 25·sn/8. -/
theorem harmonic_sixth_moment_from_recursion (n an sn m6 : ℝ) (ean : an = 3 * (2 * n ^ 2 + 2 * n + 1) / 4) (esn : sn = n + 1 / 2)
    (em6 : m6 = 5 * sn ^ 3 / 2 + 25 * sn / 8) :
    (10 * sn * an + 15 * sn) / 6 = m6 := by
  subst em6 esn ean
  ring

/-- With the one-dimensional energies Eₙ truncated at second order in λ, the fundamental excitation energy E₁ − E₀ equals 1 + 3λ − 18λ². -/
theorem uncoupled_fundamental_to_second_order (l : ℝ) (hl : 0 < l) :
    1 + 1 / 2 + 3 * (2 * 1 ^ 2 + 2 * 1 + 1) / 4 * l - (34 * 1 ^ 3 + 51 * 1 ^ 2 + 59 * 1 + 21) * l ^ 2 / 8 - (0 + 1 / 2 + 3 * (2 * 0 ^ 2 + 2 * 0 + 1) / 4 * l - (34 * 0 ^ 3 + 51 * 0 ^ 2 + 59 * 0 + 21) * l ^ 2 / 8) = 1 + 3 * l - 18 * l ^ 2 := by
  ring

/-- At n = 0, the first-order mean square displacement sn − 2·an·λ equals X0 = 1/2 − 3λ/2. -/
theorem ground_level_mean_square_displacement_first_order (l X0 : ℝ) (hl : 0 < l) (eX0 : X0 = 1 / 2 - 3 * l / 2) :
    0 + 1 / 2 - 2 * (3 * (2 * 0 ^ 2 + 2 * 0 + 1) / 4) * l = X0 := by
  subst eX0
  ring

/-- At n = 1, the first-order mean square displacement sn − 2·an·λ equals X1 = 3/2 − 15λ/2. -/
theorem first_excited_level_mean_square_displacement_first_order (l X1 : ℝ) (hl : 0 < l) (eX1 : X1 = 3 / 2 - 15 * l / 2) :
    1 + 1 / 2 - 2 * (3 * (2 * 1 ^ 2 + 2 * 1 + 1) / 4) * l = X1 := by
  subst eX1
  ring

/-- The expression for ⟨W⟩ in state 100 minus that in state 000, which is the coefficient of μ in the fundamental ε(100) − ε(000), equals 2·X0·(X1 − X0). -/
theorem coupling_coefficient_of_fundamental (l X0 X1 : ℝ) (hl : 0 < l) (eX0 : X0 = 1 / 2 - 3 * l / 2) (eX1 : X1 = 3 / 2 - 15 * l / 2) :
    2 * X0 * X1 + X0 ^ 2 - 3 * X0 ^ 2 = 2 * X0 * (X1 - X0) := by
  subst eX1 eX0
  ring

/-- The expressions for ⟨W⟩ in states 110, 100 and 000, combined with weights 1, −2 and 1 to form the coefficient of μ in ε(110) − 2ε(100) + ε(000), sum to (X1 − X0)². -/
theorem coupling_coefficient_of_excitation_nonadditivity (l X0 X1 : ℝ) (hl : 0 < l) (eX0 : X0 = 1 / 2 - 3 * l / 2) (eX1 : X1 = 3 / 2 - 15 * l / 2) :
    X1 ^ 2 + 2 * X0 * X1 - 2 * (2 * X0 * X1 + X0 ^ 2) + 3 * X0 ^ 2 = (X1 - X0) ^ 2 := by
  subst eX1 eX0
  ring

end HydrogenVibratingInACubicCage
